import Mathlib

/-!
# Small-angle scattering from a porous two-phase sample: Porod constant and porosity

A porous sample has two uniform phases with a sharp interface; p is the pore volume fraction. The following relations are taken as given.

In the random-cell model, isotropic Poisson planes cut a line on average 1/b times per unit length, and each cell is independently a pore with probability p. Two points at distance r share a cell with probability exp(−r/b). The model's Born intensity J obeys q⁴J = K·x⁴/(1+x²)², where q is the scattering vector's modulus, x = qb, and K is the Porod constant; xm and xn are two values of x.

For a film with empty pores, rs is the skeleton's scattering-length density and rb = (1−p)·rs the film's mean, fixed by the total-reflection edge. The Porod invariant, ∫q²I dq for calibrated intensity I, is Q = 2π²p(1−p)·rs². At fixed Porod length, the surface per volume is proportional to p(1−p).
-/

open Real

namespace SmallAngleScatteringFromAPorous

/-- In the random-cell model, take the probability p·exp(−r/b) + p²(1 − exp(−r/b)) that two points both lie in pores. Subtracting p² and dividing by p(1−p) gives the correlation function exp(−r/b). -/
theorem random_cell_correlation_eq_exp (r b p : ℝ) (hr : 0 < r) (hb : 0 < b) (hp : 0 < p) (hne : p * (1 - p) ≠ 0) :
    (p * exp ((-r) / b) + p ^ 2 * (1 - exp ((-r) / b)) - p ^ 2) / (p * (1 - p)) = exp ((-r) / b) := by
  grind

/-- For the random-cell curve, q⁴J/K = x⁴/(1+x²)² falls short of 1 by 2/w − 1/w², where w = 1 + x². -/
theorem plateau_relative_shortfall (x : ℝ) (hx : 0 < x) :
    1 - x ^ 4 / (1 + x ^ 2) ^ 2 = 2 / (1 + x ^ 2) - 1 / (1 + x ^ 2) ^ 2 := by
  field_simp
  ring

/-- For the random-cell curve, the difference of x⁶/(1+x²)² between xn and xm equals xn² − xm² times the factor 1 − 3/(wm·wn) + (wm + wn)/(wm²·wn²), where wm = 1 + xm² and wn = 1 + xn². For distinct points, this factor is the two-point slope of q⁶J against q², divided by K. -/
theorem two_point_porod_estimate_factor (xm xn : ℝ) (hxm : 0 < xm) (hxn : 0 < xn) :
    xn ^ 6 / (1 + xn ^ 2) ^ 2 - xm ^ 6 / (1 + xm ^ 2) ^ 2 = (xn ^ 2 - xm ^ 2) * (1 - 3 / ((1 + xm ^ 2) * (1 + xn ^ 2)) + (2 + xm ^ 2 + xn ^ 2) / ((1 + xm ^ 2) ^ 2 * (1 + xn ^ 2) ^ 2)) := by
  field_simp
  ring

/-- At fixed mean density rb, the derivative of the porosity 1 − rb/rs with respect to ln rs, written as rs times the derivative with respect to rs, equals the skeleton fraction rb/rs. -/
theorem porosity_sensitivity_to_skeleton_density (rb rs : ℝ) (hrb : 0 < rb) (hrs : 0 < rs) :
    rs * deriv (fun rs ↦ 1 - rb / rs) rs = rb / rs := by
  have hder : HasDerivAt (fun rs ↦ 1 - rb / rs) _ rs :=
    ((hasDerivAt_const _ rb).fun_div (hasDerivAt_id' _) (by positivity)).const_sub 1
  rw [hder.deriv]
  field_simp
  ring

/-- At fixed mean density rb and with porosity p = 1 − rb/rs, rs times the derivative of p(1−p) with respect to rs equals (1 − 2p)(1 − p). -/
theorem phase_fraction_product_sensitivity_to_skeleton_density (rb rs : ℝ) (hrb : 0 < rb) (hrs : 0 < rs) :
    rs * deriv (fun rs ↦ (1 - rb / rs) * rb / rs) rs = (1 - 2 * (1 - rb / rs)) * rb / rs := by
  have hder : HasDerivAt (fun rs ↦ (1 - rb / rs) * rb / rs) _ rs :=
    ((((hasDerivAt_const _ rb).fun_div (hasDerivAt_id' _) (by positivity)).const_sub 1).mul_const rb).fun_div (hasDerivAt_id' _) (by positivity)
  rw [hder.deriv]
  field_simp
  ring

/-- With the invariant Q = 2π²p(1−p)·rs² and the mean density rb = (1−p)·rs, the ratio Q/(Q + 2π²·rb²) equals the porosity p, provided its denominator is nonzero. -/
theorem porosity_from_invariant_and_mean_density (rs p : ℝ) (hrs : 0 < rs) (hp : 0 < p)
    (hne : 2 * π ^ 2 * p * (1 - p) * rs ^ 2 + 2 * π ^ 2 * ((1 - p) * rs) ^ 2 ≠ 0) :
    2 * π ^ 2 * p * (1 - p) * rs ^ 2 / (2 * π ^ 2 * p * (1 - p) * rs ^ 2 + 2 * π ^ 2 * ((1 - p) * rs) ^ 2) = p := by
  grind

end SmallAngleScatteringFromAPorous
